import Mathlib

/-!
# Luminescence decay in an n-type GaN layer after pulsed excitation

Short light pulses create equal, uniform excess densities of electrons and holes in an n-type GaN layer. The emission is taken as proportional to the product of the electron and hole densities, less its equilibrium value. N and p are the equilibrium densities of electrons and holes; p is neglected once the decay is considered. x is the excess density, in the decay its value at time zero. It falls exponentially with time t and constant nonradiative lifetime tt. B is the constant factor between the emission intensity I above equilibrium and the density product. The instantaneous decay time is −I/(dI/dt). For two pulses, a strong and a weak one, z is the initial excess density of the strong pulse divided by N, and rr is the ratio of the initial excess densities, strong to weak. Decay times of the two are compared just after each pulse.
-/

open Real

namespace LuminescenceDecayInAnNType

/-- The product of the electron and hole densities, less its equilibrium value, equals the excess density times the sum of the excess density and both equilibrium densities. -/
theorem density_product_above_equilibrium (x N p : ℝ) (hx : 0 < x) (hN : 0 < N) (hp : 0 < p) :
    (N + x) * (p + x) - N * p = x * (x + N + p) := by
  ring

/-- For an exponentially decaying excess density, the negative time derivative of the logarithm of the emission intensity is 1/tt times one plus the ratio of the current excess density to the current electron density. -/
theorem inverse_decay_time_of_emission (x t tt N B : ℝ) (hx : 0 < x) (ht : 0 < t) (htt : 0 < tt) (hN : 0 < N) (hB : 0 < B) :
    -deriv (fun t ↦ log (B * x * exp ((-t) / tt) * (x * exp ((-t) / tt) + N))) t = 1 / tt * (1 + x * exp ((-t) / tt) / (x * exp ((-t) / tt) + N)) := by
  have hder : HasDerivAt (fun t ↦ log (B * x * exp ((-t) / tt) * (x * exp ((-t) / tt) + N))) _ t :=
    ((((hasDerivAt_id' _).fun_neg.div_const tt).exp.const_mul (B * x)).fun_mul ((((hasDerivAt_id' _).fun_neg.div_const tt).exp.const_mul x).add_const N)).log (by positivity)
  rw [hder.deriv]
  field_simp
  ring

/-- The ratio of the decay times, weak pulse to strong pulse, is the same for z and for rr/(2z). -/
theorem decay_time_ratio_same_at_partner_value (z rr : ℝ) (hz : 0 < z) (hrr : 0 < rr) :
    (1 + 2 * z) * (rr + z) / ((1 + z) * (rr + 2 * z)) = (1 + 2 * rr / (2 * z)) * (rr + rr / (2 * z)) / ((1 + rr / (2 * z)) * (rr + 2 * rr / (2 * z))) := by
  field_simp
  ring

end LuminescenceDecayInAnNType
